import Mathlib

/-!
# Duplicate execution with comparison and retry: acceptance and residual error

Two cores run the same task, which has one correct output. A comparator accepts the pair of outputs if they are equal; otherwise both are discarded and both cores run again, without a limit on retries. Runs are independent, and each is wrong with probability p. Two wrong outputs of a pair agree with probability c.

One theorem concerns a different scheme: three runs, in which run 2 is compared with run 1 and with run 3, and wrong outputs never agree.

In the last theorem, a common disturbance makes both outputs of a pair wrong and equal with probability g; otherwise the pair behaves as before. Different pairs remain independent. There, asy is the probability that a pair is accepted without the common disturbance, and ag is the same probability with it included.
-/

open Real

namespace DuplicateExecutionWithComparisonAndRetry

/-- The probability that a pair is accepted, (1 − p)² + c p², and the probability that it is rejected, 2p(1 − p) + (1 − c)p², add up to 1. -/
theorem acceptance_and_rejection_probabilities_sum_to_one (p c : ℝ) (hp : 0 < p) (hc : 0 < c) :
    (1 - p) ^ 2 + c * p ^ 2 + 2 * p * (1 - p) + (1 - c) * p ^ 2 = 1 := by
  ring

/-- The error probability p of a single run minus the error probability c p² / ((1 − p)² + c p²) of a released result equals p(1 − p)(1 − (1 + c)p), divided by the acceptance probability of a pair. -/
theorem single_run_error_minus_released_error (p c : ℝ) (hp : 0 < p) (hc : 0 < c) (hne : (1 - p) ^ 2 + c * p ^ 2 ≠ 0) :
    p - c * p ^ 2 / ((1 - p) ^ 2 + c * p ^ 2) = p * (1 - p) * (1 - (1 + c) * p) / ((1 - p) ^ 2 + c * p ^ 2) := by
  field_simp
  ring

/-- For three runs with run 2 shared by both comparisons, the probabilities of the cases without two neighbouring correct runs add up to 1 − 2(1 − p)² + (1 − p)³. -/
theorem no_success_probability_with_shared_run (p : ℝ) (hp : 0 < p) :
    p ^ 3 + 3 * p ^ 2 * (1 - p) + p * (1 - p) ^ 2 = 1 - 2 * (1 - p) ^ 2 + (1 - p) ^ 3 := by
  ring

/-- The error probability of a released result with the common disturbance minus that without it equals g(1 − p)² / (asy · ag). -/
theorem released_error_increase_from_common_disturbance (p c g asy ag : ℝ) (hp : 0 < p) (hc : 0 < c) (hg : 0 < g) (hne : ag ≠ 0) (hne1 : asy ≠ 0)
    (hne2 : asy * ag ≠ 0) (easy : asy = (1 - p) ^ 2 + c * p ^ 2)
    (eag : ag = g + (1 - g) * asy) :
    (g + (1 - g) * c * p ^ 2) / ag - c * p ^ 2 / asy = g * (1 - p) ^ 2 / (asy * ag) := by
  subst eag easy
  field_simp
  ring

end DuplicateExecutionWithComparisonAndRetry
